import Mathlib

/-!
# Insulating inclusions in a conducting liquid

A liquid of conductivity k obeys Ohm's law and carries a steady current around perfectly insulating inclusions. Eo is the applied field, a the radius of a sphere or of a long circular cylinder lying across the field, r the distance from its centre or axis, th the angle from the field. L is an ellipsoid's depolarisation factor along the field.

A large sphere of radius R, holding a dilute set of small insulating spheres at volume fraction d, is replaced by a homogeneous one of conductivity kp. The potential outside it is −Eo·(r − b·R³/r²)·cos th.

In the last theorem, aligned spheroids are added to an anisotropic mixture. There L is the factor along their symmetry axis after coordinates are scaled to make the mixture isotropic, and 1/(1 − L) and 2/(1 + L) are d ln(conductivity)/d ln(liquid fraction) along and across that axis.
-/

open Real

namespace InsulatingInclusionsInAConductingLiquid

/-- The radial derivative of the potential −Eo·(r + a³/(2r²))·cos th vanishes at the surface r = a of the sphere. -/
theorem sphere_radial_derivative_zero_at_surface (a Eo th : ℝ) (ha : 0 < a) (hEo : 0 < Eo) (hth : 0 < th) :
    deriv (fun r ↦ (-Eo) * (r + a ^ 3 / (2 * r ^ 2)) * cos th) a = 0 := by
  have hder : HasDerivAt (fun r ↦ (-Eo) * (r + a ^ 3 / (2 * r ^ 2)) * cos th) _ a :=
    (((hasDerivAt_id' _).fun_add ((hasDerivAt_const _ (a ^ 3)).fun_div (((hasDerivAt_id' _).fun_pow 2).const_mul 2) (by positivity))).const_mul (-Eo)).mul_const (cos th)
  rw [hder.deriv]
  field_simp
  ring

/-- The radial derivative of the potential −Eo·(r + a²/r)·cos th vanishes at the surface r = a of the cylinder. -/
theorem cylinder_radial_derivative_zero_at_surface (a Eo th : ℝ) (ha : 0 < a) (hEo : 0 < Eo) (hth : 0 < th) :
    deriv (fun r ↦ (-Eo) * (r + a ^ 2 / r) * cos th) a = 0 := by
  have hder : HasDerivAt (fun r ↦ (-Eo) * (r + a ^ 2 / r) * cos th) _ a :=
    (((hasDerivAt_id' _).fun_add ((hasDerivAt_const _ (a ^ 2)).fun_div (hasDerivAt_id' _) (by positivity))).const_mul (-Eo)).mul_const (cos th)
  rw [hder.deriv]
  field_simp
  ring

/-- The internal field E = Eo/(1 − L) satisfies the equation E = Eo + L·E. -/
theorem internal_field_solves_field_equation (Eo L : ℝ) (hEo : 0 < Eo) (hL : 0 < L) (hne : 1 - L ≠ 0) :
    Eo + L * Eo / (1 - L) = Eo / (1 - L) := by
  field_simp
  ring

/-- With b = (kp − k)/(kp + 2k), the condition k·(1 + 2b) = kp·(1 − b) for a continuous normal current at the surface of the homogeneous sphere holds. -/
theorem normal_current_continuous_for_homogeneous_sphere (k kp b : ℝ) (hk : 0 < k) (hkp : 0 < kp) (eb : b = (kp - k) / (kp + 2 * k)) :
    k * (1 + 2 * b) = kp * (1 - b) := by
  subst eb
  field_simp
  ring

/-- If the homogeneous sphere has conductivity kp = k·(1 − d)/(1 + d/2), then the coefficient (kp − k)/(kp + 2k) equals −d/2. -/
theorem disturbance_coefficient_eq_neg_half_fraction (d k : ℝ) (hd : 0 < d) (hk : 0 < k) (hne : k * (1 - d) / (1 + d / 2) + 2 * k ≠ 0) :
    (k * (1 - d) / (1 + d / 2) - k) / (k * (1 - d) / (1 + d / 2) + 2 * k) = (-d) / 2 := by
  field_simp
  ring

/-- Half the difference between the transverse slope 2/(1 + L) and the axial slope 1/(1 − L) equals (1 − 3L)/(2(1 − L²)). -/
theorem half_difference_of_logarithmic_slopes (L : ℝ) (hL : 0 < L) (hne : 1 - L ≠ 0) (hne1 : 2 * (1 - L ^ 2) ≠ 0) :
    (2 / (1 + L) - 1 / (1 - L)) / 2 = (1 - 3 * L) / (2 * (1 - L ^ 2)) := by
  grind

end InsulatingInclusionsInAConductingLiquid
